import Mathlib

/-!
# Surface stresses of an edge dislocation and its image

A straight edge dislocation lies in an isotropic, linearly elastic half-space x ≥ 0 in plane strain, parallel to the surface x = 0 and at depth d below it. The line runs along +z through (d, 0), and its Burgers vector, of length b, points along +x. An image dislocation of opposite Burgers vector is placed at (−d, 0). For each of the two, the stress field of an edge dislocation in an infinite solid is taken as given, with tensile stress positive. The shear modulus is m, Poisson's ratio is nu, and y > 0 is the distance along the surface from the glide plane y = 0. The stress prefactor is Dp = m·b/(2π(1 − nu)).
-/

open Real

namespace SurfaceStressesOfAnEdgeDislocation

/-- At the surface, the normal stress σ_xx of the dislocation is equal in size and opposite in sign to that of its image. -/
theorem surface_normal_stress_opposite_to_image (y d m b nu : ℝ) (hy : 0 < y) (hd : 0 < d) (hm : 0 < m) (hb : 0 < b) (hnu : 0 < nu)
    (hne : ((0 - d) ^ 2 + y ^ 2) ^ 2 ≠ 0) (hne1 : 2 * π * (1 - nu) ≠ 0)
    (hne2 : ((0 + d) ^ 2 + y ^ 2) ^ 2 ≠ 0) :
    (-(m * b / (2 * π * (1 - nu)))) * y * (3 * (0 - d) ^ 2 + y ^ 2) / ((0 - d) ^ 2 + y ^ 2) ^ 2 = -(m * b / (2 * π * (1 - nu)) * y * (3 * (0 + d) ^ 2 + y ^ 2) / ((0 + d) ^ 2 + y ^ 2) ^ 2) := by
  ring

/-- At the surface, the shear stresses σ_xy of the dislocation and its image add up to −2·Dp·d·(d² − y²)/(d² + y²)². -/
theorem surface_shear_stress_of_dislocation_and_image (y d m b nu Dp : ℝ) (hy : 0 < y) (hd : 0 < d) (hm : 0 < m) (hb : 0 < b) (hnu : 0 < nu)
    (hne : 2 * π * (1 - nu) ≠ 0) (hne1 : ((0 - d) ^ 2 + y ^ 2) ^ 2 ≠ 0)
    (hne2 : ((0 + d) ^ 2 + y ^ 2) ^ 2 ≠ 0) (eDp : Dp = m * b / (2 * π * (1 - nu))) :
    m * b / (2 * π * (1 - nu)) * (0 - d) * ((0 - d) ^ 2 - y ^ 2) / ((0 - d) ^ 2 + y ^ 2) ^ 2 + (-(m * b / (2 * π * (1 - nu)))) * (0 + d) * ((0 + d) ^ 2 - y ^ 2) / ((0 + d) ^ 2 + y ^ 2) ^ 2 = (-2) * Dp * d * (d ^ 2 - y ^ 2) / (d ^ 2 + y ^ 2) ^ 2 := by
  subst eDp
  ring

end SurfaceStressesOfAnEdgeDislocation
